import Mathlib

/-!
# Positron trapping at vacancies: occupations, mean lifetime and capture

A positron starts in the bulk and annihilates there at rate lB = 1/τB, or is trapped permanently at constant rate k by vacancies, where it annihilates at rate lD = 1/τD. At time t, nB and nD are the bulk and vacancy occupation probabilities; g = lB − lD.

In the mean-lifetime theorems, x is the trapping rate times τB, and the mean lifetime is τB(1 + r·x)/(1 + x), with r = τD/τB; g is r − 1 in the normalised shift and r in the derivatives.

In the capture theorem, positrons drift and diffuse steadily (diffusion coefficient D, annihilation neglected) towards an unscreened negative vacancy of radius d. Here g is the distance where the Coulomb attraction energy equals the thermal energy. Jc is the overall capture coefficient and k the transition-limited one, which includes the Boltzmann factor exp(g/d); both are divided by 4πD.
-/

open Real

namespace PositronTrappingAtVacanciesOccupationsMean

/-- The vacancy occupation nD = k/(k + g)·(exp(−lD·t) − exp(−(lB + k)·t)) has the time derivative k·nB − lD·nD, where nB = exp(−(lB + k)·t). This is the gain by trapping minus the loss by annihilation. -/
theorem vacancy_occupation_satisfies_rate_equation (g k t lD lB nB nD : ℝ) (hg : 0 < g) (hk : 0 < k) (ht : 0 < t) (hlD : 0 < lD)
    (elB : lB = lD + g) (enB : nB = exp ((-(lB + k)) * t))
    (enD : nD = k / (k + g) * (exp ((-lD) * t) - exp ((-(lB + k)) * t))) :
    deriv (fun t ↦ k / (k + g) * (exp ((-lD) * t) - exp ((-(lD + g + k)) * t))) t = k * nB - lD * nD := by
  subst enD enB elB
  have hder : HasDerivAt (fun t ↦ k / (k + g) * (exp ((-lD) * t) - exp ((-(lD + g + k)) * t))) _ t :=
    (((hasDerivAt_id' _).const_mul (-lD)).exp.fun_sub ((hasDerivAt_id' _).const_mul (-(lD + g + k))).exp).const_mul (k / (k + g))
  rw [hder.deriv]
  field_simp
  ring

/-- The survival probability nB + nD is the sum of two exponentials: one with decay rate lB + k and intensity g/(k + g), the other with decay rate lD and intensity k/(k + g), where g = lB − lD. -/
theorem survival_probability_has_two_exponential_components (g k t lD lB nB nD : ℝ) (hg : 0 < g) (hk : 0 < k) (ht : 0 < t) (hlD : 0 < lD)
    (elB : lB = lD + g) (enB : nB = exp ((-(lB + k)) * t))
    (enD : nD = k / (k + g) * (exp ((-lD) * t) - exp ((-(lB + k)) * t))) :
    nB + nD = g / (k + g) * exp ((-(lB + k)) * t) + k / (k + g) * exp ((-lD) * t) := by
  subst enD enB elB
  field_simp
  ring

/-- With g = τD/τB − 1, the shift of the mean lifetime from τB, divided by τD − τB, equals x/(1 + x) for every g > 0. -/
theorem normalised_mean_lifetime_shift_independent_of_lifetime_ratio (x g : ℝ) (hx : 0 < x) (hg : 0 < g) :
    ((1 + (1 + g) * x) / (1 + x) - 1) / g = x / (1 + x) := by
  field_simp
  ring

/-- With g = τD/τB, the logarithmic slope of the mean lifetime, x times the derivative of its logarithm with respect to the trapping strength x, equals (g − 1)·x/((1 + x)(1 + g·x)). -/
theorem mean_lifetime_logarithmic_slope (x g : ℝ) (hx : 0 < x) (hg : 0 < g) :
    x * deriv (fun x ↦ log ((1 + g * x) / (1 + x))) x = (g - 1) * x / ((1 + x) * (1 + g * x)) := by
  have hder : HasDerivAt (fun x ↦ log ((1 + g * x) / (1 + x))) _ x :=
    ((((hasDerivAt_id' _).const_mul g).const_add 1).fun_div ((hasDerivAt_id' _).const_add 1) (by positivity)).log (by positivity)
  rw [hder.deriv]
  field_simp
  ring

/-- With g = τD/τB, the mean lifetime in units of τB has the derivative (g − 1)/(1 + x)² with respect to the trapping strength x. -/
theorem mean_lifetime_derivative_in_trapping_strength (x g : ℝ) (hx : 0 < x) (hg : 0 < g) :
    deriv (fun x ↦ (1 + g * x) / (1 + x)) x = (g - 1) / (1 + x) ^ 2 := by
  have hder : HasDerivAt (fun x ↦ (1 + g * x) / (1 + x)) _ x :=
    (((hasDerivAt_id' _).const_mul g).const_add 1).fun_div ((hasDerivAt_id' _).const_add 1) (by positivity)
  rw [hder.deriv]
  ring

/-- With the unscreened capture radius R = g/(1 − exp(−g/d)), the overall coefficient given by 1/Jc = 1/k + 1/R satisfies the flux balance k·(1 − Jc/R) = Jc. Here 1 − Jc/R stands for the ratio of the positron density at the vacancy surface to that far away, divided by the Boltzmann factor exp(g/d) that is included in k. -/
theorem series_capture_coefficient_satisfies_flux_balance (g k d Jc : ℝ) (hg : 0 < g) (hk : 0 < k) (hd : 0 < d)
    (hne : 1 / k + (1 - exp ((-g) / d)) / g ≠ 0)
    (eJc : Jc = 1 / (1 / k + (1 - exp ((-g) / d)) / g)) :
    k * (1 - 1 / (1 / k + (1 - exp ((-g) / d)) / g) * (1 - exp ((-g) / d)) / g) = Jc := by
  subst eJc
  grind

end PositronTrappingAtVacanciesOccupationsMean
